import Mathlib

/-!
# Derivatives of a thin film's fringe reflectance with respect to thickness and phase

A photoresist film on silicon shows interference fringes in its reflectance spectrum. At one sampled wavenumber the reflectance is modelled as R = Rs + As·cos(4π·ns·ks·ds + ph). Here Rs is the baseline reflectance, As the fringe amplitude, ns the refractive index of the film, ks the wavenumber 1/λ (the reciprocal of the wavelength), ds the film thickness and ph the constant phase offset of the fringes. The theorems take all six quantities to be positive. They give the derivatives of R with respect to ds and to ph, each with the other quantities held fixed. For independent Gaussian noise of fixed standard deviation, these derivatives enter the Fisher information matrix, from which the Cramér-Rao bound on a thickness estimate follows.
-/

open Real

namespace DerivativesOfAThinFilmS

/-- The derivative of the model reflectance with respect to the film thickness ds is −4π·ns·ks·As·sin(4π·ns·ks·ds + ph). -/
theorem reflectance_deriv_wrt_thickness (Rs As ns ks ds ph : ℝ) (hRs : 0 < Rs) (hAs : 0 < As) (hns : 0 < ns) (hks : 0 < ks)
    (hds : 0 < ds) (hph : 0 < ph) :
    deriv (fun ds ↦ Rs + As * cos (4 * π * ns * ks * ds + ph)) ds = (-4) * π * ns * ks * As * sin (4 * π * ns * ks * ds + ph) := by
  have hder : HasDerivAt (fun ds ↦ Rs + As * cos (4 * π * ns * ks * ds + ph)) _ ds :=
    ((((hasDerivAt_id' _).const_mul (4 * π * ns * ks)).add_const ph).cos.const_mul As).const_add Rs
  rw [hder.deriv]
  ring

/-- The derivative of the model reflectance with respect to the phase offset ph is −As·sin(4π·ns·ks·ds + ph). -/
theorem reflectance_deriv_wrt_phase (Rs As ns ks ds ph : ℝ) (hRs : 0 < Rs) (hAs : 0 < As) (hns : 0 < ns) (hks : 0 < ks)
    (hds : 0 < ds) (hph : 0 < ph) :
    deriv (fun ph ↦ Rs + As * cos (4 * π * ns * ks * ds + ph)) ph = (-As) * sin (4 * π * ns * ks * ds + ph) := by
  have hder : HasDerivAt (fun ph ↦ Rs + As * cos (4 * π * ns * ks * ds + ph)) _ ph :=
    (((hasDerivAt_id' _).const_add (4 * π * ns * ks * ds)).cos.const_mul As).const_add Rs
  rw [hder.deriv]
  ring

end DerivativesOfAThinFilmS
